import Mathlib

/-!
# Overlap of muffin-tin potential spheres: lens integral and bcc atomic volume

A crystal potential is a sum of spherical wells, each vanishing outside a potential sphere of common radius sl. Two sites lie a distance dn apart, and their spheres overlap in a lens of depth 2·sl − dn = om·dn, so om is the relative overlap. The leading energy error of exact muffin-tin orbitals due to this overlap is proportional to Jlens, the integral of (sl − r)² over the lens, where r is the distance from one of the sites. Integration over spherical caps gives an expression in sl, dn and the depth, which is taken as the starting point here. For a body-centred cubic (bcc) lattice, dn is the nearest-neighbour distance, the cube edge is 2·dn/√3, and Vsym is the volume per atom, half that of the cube. This volume enters the overlap error of the shear modulus.
-/

open Real

namespace OverlapOfMuffinTinPotentialSpheres

/-- For positive dn and om, with sphere radius sl = dn(1 + om)/2 and depth h = om·dn, the expression (π/dn)·[sl·dn·h⁴/12 + (sl − dn)h⁵/20 − h⁶/30] for the lens integral equals Jlens = (π/24)·dn⁵·om⁴·(1 + 2om/5 − om²/5). -/
theorem lens_integral_expression_in_relative_overlap (om dn Jlens sl : ℝ) (hom : 0 < om) (hdn : 0 < dn)
    (eJlens : Jlens = π / 24 * dn ^ 5 * om ^ 4 * (1 + 2 * om / 5 - om ^ 2 / 5))
    (esl : sl = dn * (1 + om) / 2) :
    π / dn * (sl * dn * (om * dn) ^ 4 / 12 + (sl - dn) * (om * dn) ^ 5 / 20 - (om * dn) ^ 6 / 30) = Jlens := by
  subst esl eJlens
  field_simp
  ring

/-- For a bcc lattice with nearest-neighbour distance dn > 0, the volume per atom Vsym = (2dn/√3)³/2 equals 4dn³/(3√3). -/
theorem bcc_atomic_volume_from_neighbour_distance (dn Vsym : ℝ) (hdn : 0 < dn) (eVsym : Vsym = (2 * dn / √3) ^ 3 / 2) :
    Vsym = 4 * dn ^ 3 / (3 * √3) := by
  subst eVsym
  field_simp
  rw [Real.sq_sqrt (by positivity)]
  ring

end OverlapOfMuffinTinPotentialSpheres
